import Mathlib

/-!
# Trap relaxation and the smoothing kernel of a capture–emission time map

The threshold shift of an a-Si:H thin-film transistor under gate stress and recovery is modelled as a sum over independent first-order traps. At constant bias and temperature, an empty trap fills at the rate kin and a filled trap empties at the rate kout. The time since the bias was set is tt, and f0 is the probability that the trap is filled at tt = 0.

Minus the mixed derivative of the shift with respect to the logarithms of stress time and recovery time gives the density of shift over logarithmic capture and emission times, convolved along each axis with the kernel k(z) = exp(z − exp z). Here z is the natural logarithm of stress time divided by capture time, or of recovery time divided by emission time.
-/

open Real

namespace TrapRelaxationAndTheSmoothingKernel

/-- For positive kin, kout, f0 and tt, the occupation f(tt) = f∞ + (f0 − f∞) exp(−(kin + kout) tt), with f∞ = kin/(kin + kout), satisfies the rate equation df/dtt = kin (1 − f) − kout f. -/
theorem exponential_relaxation_solves_trap_rate_equation (kin kout tt f0 : ℝ) (hkin : 0 < kin) (hkout : 0 < kout) (htt : 0 < tt) (hf0 : 0 < f0) :
    deriv (fun tt ↦ kin / (kin + kout) + (f0 - kin / (kin + kout)) * exp ((-(kin + kout)) * tt)) tt = kin * (1 - (kin / (kin + kout) + (f0 - kin / (kin + kout)) * exp ((-(kin + kout)) * tt))) - kout * (kin / (kin + kout) + (f0 - kin / (kin + kout)) * exp ((-(kin + kout)) * tt)) := by
  have hder : HasDerivAt (fun tt ↦ kin / (kin + kout) + (f0 - kin / (kin + kout)) * exp ((-(kin + kout)) * tt)) _ tt :=
    (((hasDerivAt_id' _).const_mul (-(kin + kout))).exp.const_mul (f0 - kin / (kin + kout))).const_add (kin / (kin + kout))
  rw [hder.deriv]
  field_simp
  ring

/-- The smoothing kernel k(z) = exp(z − exp z) has the derivative k′(z) = (1 − exp z) k(z) for every real z. -/
theorem derivative_of_smoothing_kernel (z : ℝ) :
    deriv (fun z ↦ exp (z - exp z)) z = (1 - exp z) * exp (z - exp z) := by
  have hder : HasDerivAt (fun z ↦ exp (z - exp z)) _ z :=
    ((hasDerivAt_id' _).fun_sub (hasDerivAt_id' _).exp).exp
  rw [hder.deriv]
  ring

end TrapRelaxationAndTheSmoothingKernel
